import Mathlib

/-!
# Mean depth and penetration depth in X-ray stress measurement of a film with a linear stress gradient

A flat film of thickness ts has a stress varying linearly with depth z. Assume kinematic diffraction without refraction, uniform texture, elasticity and attenuation, and a peak shift proportional to the local stress. The peak centroid then gives the stress averaged with weight exp(−z/Ts), where Ts is the penetration depth. This is the stress at the weighted mean depth Ts − ts/(exp(ts/Ts) − 1).

The penetration depth depends on the geometry: ms is the linear attenuation coefficient μ, b is the scattering angle 2θ (twice the Bragg angle), x is the incidence angle and b − x the exit angle, both measured from the surface, in radians. Tang is the penetration depth written in these angles, sin x · sin(b − x)/(ms · (sin x + sin(b − x))). The quantities ts, Ts, ms, b and x are positive, and denominators are assumed nonzero.
-/

open Real

namespace MeanDepthAndPenetrationDepthIn

/-- The reciprocal of the penetration depth Tang equals the attenuation coefficient times the sum of the reciprocal sines of the incidence and exit angles. -/
theorem inverse_penetration_depth_eq_sum_of_path_terms (x ms b Tang : ℝ) (hx : 0 < x) (hms : 0 < ms) (hb : 0 < b)
    (hne : ms * (sin x + sin (b - x)) ≠ 0) (hne1 : Tang ≠ 0) (hne2 : sin x ≠ 0)
    (hne3 : sin (b - x) ≠ 0)
    (eTang : Tang = sin x * sin (b - x) / (ms * (sin x + sin (b - x)))) :
    1 / Tang = ms * (1 / sin x + 1 / sin (b - x)) := by
  subst eTang
  field_simp
  ring

/-- The mean depth Ts − ts/(exp(ts/Ts) − 1) equals the film thickness times f(u) = 1/u − 1/(exp(u) − 1), where u = ts/Ts. -/
theorem mean_depth_eq_thickness_mul_scaling_function (ts Ts : ℝ) (hts : 0 < ts) (hTs : 0 < Ts) (hne : exp (ts / Ts) - 1 ≠ 0) :
    ts * (1 / (ts / Ts) - 1 / (exp (ts / Ts) - 1)) = Ts - ts / (exp (ts / Ts) - 1) := by
  field_simp

/-- At fixed scattering angle b, the derivative of the penetration depth with respect to the incidence angle vanishes at symmetric incidence, x = b/2. -/
theorem penetration_depth_stationary_at_symmetric_incidence (ms b : ℝ) (hms : 0 < ms) (hb : 0 < b) (hne : ms * (sin (b / 2) + sin (b - b / 2)) ≠ 0) :
    deriv (fun x ↦ sin x * sin (b - x) / (ms * (sin x + sin (b - x)))) (b / 2) = 0 := by
  have hder : HasDerivAt (fun x ↦ sin x * sin (b - x) / (ms * (sin x + sin (b - x)))) _ (b / 2) :=
    ((hasDerivAt_id' _).sin.fun_mul ((hasDerivAt_id' _).const_sub b).sin).fun_div (((hasDerivAt_id' _).sin.fun_add ((hasDerivAt_id' _).const_sub b).sin).const_mul ms) (by positivity)
  rw [hder.deriv]
  ring

/-- At symmetric incidence, x = b/2, the penetration depth equals sin(b/2)/(2·ms), the sine of the Bragg angle divided by twice the attenuation coefficient. -/
theorem penetration_depth_at_symmetric_incidence (ms b : ℝ) (hms : 0 < ms) (hb : 0 < b) (hne : ms * (sin (b / 2) + sin (b - b / 2)) ≠ 0) :
    sin (b / 2) * sin (b - b / 2) / (ms * (sin (b / 2) + sin (b - b / 2))) = sin (b / 2) / (2 * ms) := by
  grind

end MeanDepthAndPenetrationDepthIn
